import Mathlib

/-!
# Free decay and Hahn echo of a qubit beside a two-state trap

A pure-dephasing spin qubit sits beside one charge trap with two states, equally likely at the start. The trap shifts the angular frequency of the qubit by +vv in one state and by −vv in the other, and leaves either state with probability gg per unit time. The time since the start is tt. In the Hahn echo, an instantaneous, perfect π pulse acts at half of the total evolution time tt.

Fsym is the averaged coherence without a pulse, normalised to 1 at the start. Qsym is the part of this coherence from histories ending in the + state minus the part from those ending in the − state, divided by i. The symbol kap stands for √(gg² − vv²).
-/

open Real

namespace FreeDecayAndHahnEchoOf

/-- For vv < gg, the slope of the given echo signal with respect to the total evolution time is −gg · vv² · exp(−gg · tt) · (cosh(kap · tt) − 1) / kap². -/
theorem deriv_echo_signal_weak_trap (gg vv tt kap : ℝ) (hgg : 0 < gg) (hvv : 0 < vv) (htt : 0 < tt)
    (hne : (√(gg ^ 2 - vv ^ 2)) ^ 2 ≠ 0) (hne1 : √(gg ^ 2 - vv ^ 2) ≠ 0) (hne2 : kap ^ 2 ≠ 0)
    (ekap : kap = √(gg ^ 2 - vv ^ 2)) :
    deriv (fun tt ↦ exp ((-gg) * tt) * ((gg ^ 2 * cosh (√(gg ^ 2 - vv ^ 2) * tt) - vv ^ 2) / (√(gg ^ 2 - vv ^ 2)) ^ 2 + gg * sinh (√(gg ^ 2 - vv ^ 2) * tt) / √(gg ^ 2 - vv ^ 2))) tt = (-gg) * vv ^ 2 * exp ((-gg) * tt) * (cosh (kap * tt) - 1) / kap ^ 2 := by
  subst ekap
  have hder : HasDerivAt (fun tt ↦ exp ((-gg) * tt) * ((gg ^ 2 * cosh (√(gg ^ 2 - vv ^ 2) * tt) - vv ^ 2) / (√(gg ^ 2 - vv ^ 2)) ^ 2 + gg * sinh (√(gg ^ 2 - vv ^ 2) * tt) / √(gg ^ 2 - vv ^ 2))) _ tt :=
    ((hasDerivAt_id' _).const_mul (-gg)).exp.fun_mul ((((((hasDerivAt_id' _).const_mul (√(gg ^ 2 - vv ^ 2))).cosh.const_mul (gg ^ 2)).sub_const (vv ^ 2)).div_const ((√(gg ^ 2 - vv ^ 2)) ^ 2)).fun_add ((((hasDerivAt_id' _).const_mul (√(gg ^ 2 - vv ^ 2))).sinh.const_mul gg).div_const (√(gg ^ 2 - vv ^ 2))))
  rw [hder.deriv]
  grind

/-- With the switching rate set to zero, the factor that multiplies the exponential in the echo signal, written with cosine and sine, equals 1. -/
theorem echo_bracket_eq_one_at_zero_switching_rate (vv tt : ℝ) (hvv : 0 < vv) (htt : 0 < tt) (hne : (√(vv ^ 2 - 0 ^ 2)) ^ 2 ≠ 0)
    (hne1 : √(vv ^ 2 - 0 ^ 2) ≠ 0) :
    (vv ^ 2 - 0 ^ 2 * cos (√(vv ^ 2 - 0 ^ 2) * tt)) / (√(vv ^ 2 - 0 ^ 2)) ^ 2 + 0 * sin (√(vv ^ 2 - 0 ^ 2) * tt) / √(vv ^ 2 - 0 ^ 2) = 1 := by
  grind

end FreeDecayAndHahnEchoOf
